import Mathlib

/-!
# Absorption threshold exponents of a quantum dot after a Kondo quench

A photon adds an electron of spin σ = ± and a static hole to a quantum dot coupled to a Fermi sea. The ground-state dot occupation of spin s changes by Δn_s (final minus initial). At detuning ν above threshold, absorption scales as ν^(−η_σ). The premise is η_σ = 1 − Σ_s q_s², where q_s = δ_sσ − Δn_s is the charge sent into the sea. Omitting the added electron gives the wrong exponent η_w = 1 − Σ_s (Δn_s)².

The variables dp and dm are Δn₊ and Δn₋. The variable ms is the final magnetisation m = (n₊ − n₋)/2, with n_s the final occupations and + the spin favoured by the magnetic field. For an initially empty dot and a final Kondo state at the particle–hole symmetric point, Δn_± = 1/2 ± m. The theorems are algebraic identities for these exponents.
-/

open Real

namespace AbsorptionThresholdExponentsOfAQuantum

/-- For an added electron of spin +, the exponent η₊ = 1 − (1 − Δn₊)² − (Δn₋)² equals the excitonic term 2Δn₊ minus the sum of the squared occupation changes. -/
theorem exponent_expands_with_excitonic_term (dp dm : ℝ) :
    1 - (1 - dp) ^ 2 - dm ^ 2 = 2 * dp - dp ^ 2 - dm ^ 2 := by
  ring

/-- For an added electron of spin +, the exponent that counts this electron minus the wrong exponent that omits it is η₊ − η_w = 2Δn₊ − 1. -/
theorem exponent_minus_wrong_exponent (dp dm : ℝ) :
    1 - (1 - dp) ^ 2 - dm ^ 2 - (1 - dp ^ 2 - dm ^ 2) = 2 * dp - 1 := by
  ring

/-- With Δn_± = 1/2 ± m, the exponent for an added electron of the favoured spin is η₊ = 1/2 + 2m − 2m². -/
theorem favoured_spin_exponent_in_magnetisation (ms : ℝ) :
    1 - (1 - (1 / 2 + ms)) ^ 2 - (1 / 2 - ms) ^ 2 = 1 / 2 + 2 * ms - 2 * ms ^ 2 := by
  ring

/-- With Δn_± = 1/2 ± m, the exponent for an added electron of the disfavoured spin is η₋ = 1/2 − 2m − 2m². -/
theorem disfavoured_spin_exponent_in_magnetisation (ms : ℝ) :
    1 - (1 - (1 / 2 - ms)) ^ 2 - (1 / 2 + ms) ^ 2 = 1 / 2 - 2 * ms - 2 * ms ^ 2 := by
  ring

/-- With Δn_± = 1/2 ± m, the wrong exponent is η_w = 1/2 − 2m², with no term linear in m. -/
theorem wrong_exponent_has_no_term_linear_in_magnetisation (ms : ℝ) :
    1 - (1 / 2 + ms) ^ 2 - (1 / 2 - ms) ^ 2 = 1 / 2 - 2 * ms ^ 2 := by
  ring

/-- The exponent for the disfavoured spin, η₋ = 1/2 − 2m − 2m², equals 1 − 2(1/2 + m)². -/
theorem disfavoured_spin_exponent_completed_square (ms : ℝ) :
    1 / 2 - 2 * ms - 2 * ms ^ 2 = 1 - 2 * (1 / 2 + ms) ^ 2 := by
  ring

end AbsorptionThresholdExponentsOfAQuantum
